import Mathlib

/-!
# Photon number and pair amplitude of a lossy, parametrically modulated cavity mode

A single cavity mode has the modulated angular frequency ω₀(1 + η sin 2ω₀t), with η ≪ 1 and η²ω₀t ≪ 1. The drive is classical and undepleted, and its effect is averaged over a modulation period. The mode starts in the vacuum and loses energy to a Markovian reservoir at zero temperature, with quality factor Q ≫ 1. The Lindblad equation then gives closed rate equations for the mean photon number N = ⟨a†a⟩ and the real pair amplitude m = ⟨a²⟩, where a is the annihilation operator.

In the theorems, x is the parametric coupling g = ηω₀/2, y is the energy loss rate κ = ω₀/Q, and t is the duration of the modulation. Nf and Mf are the closed-form expressions for N(t) and m(t). Both theorems assume that x, y and t are positive and that the mode is not exactly at threshold: 2x ≠ y.
-/

open Real

namespace PhotonNumberAndPairAmplitudeOf

/-- For 2g ≠ κ, the closed forms of the mean photon number N and the pair amplitude m satisfy dN/dt = −κN + 2gm. -/
theorem photon_number_satisfies_rate_equation (x y t Mf Nf : ℝ) (hx : 0 < x) (hy : 0 < y) (ht : 0 < t) (hne : 2 * x - y ≠ 0)
    (eMf : Mf = x / 2 * ((exp ((2 * x - y) * t) - 1) / (2 * x - y) + (1 - exp ((-(2 * x + y)) * t)) / (2 * x + y)))
    (eNf : Nf = x / 2 * ((exp ((2 * x - y) * t) - 1) / (2 * x - y) - (1 - exp ((-(2 * x + y)) * t)) / (2 * x + y))) :
    deriv (fun t ↦ x / 2 * ((exp ((2 * x - y) * t) - 1) / (2 * x - y) - (1 - exp ((-(2 * x + y)) * t)) / (2 * x + y))) t = (-y) * Nf + 2 * x * Mf := by
  subst eNf eMf
  have hder : HasDerivAt (fun t ↦ x / 2 * ((exp ((2 * x - y) * t) - 1) / (2 * x - y) - (1 - exp ((-(2 * x + y)) * t)) / (2 * x + y))) _ t :=
    (((((hasDerivAt_id' _).const_mul (2 * x - y)).exp.sub_const 1).div_const (2 * x - y)).fun_sub ((((hasDerivAt_id' _).const_mul (-(2 * x + y))).exp.const_sub 1).div_const (2 * x + y))).const_mul (x / 2)
  rw [hder.deriv]
  grind

/-- For 2g ≠ κ, the closed forms of the pair amplitude m and the mean photon number N satisfy dm/dt = −κm + g(2N + 1). -/
theorem pair_amplitude_satisfies_rate_equation (x y t Mf Nf : ℝ) (hx : 0 < x) (hy : 0 < y) (ht : 0 < t) (hne : 2 * x - y ≠ 0)
    (eMf : Mf = x / 2 * ((exp ((2 * x - y) * t) - 1) / (2 * x - y) + (1 - exp ((-(2 * x + y)) * t)) / (2 * x + y)))
    (eNf : Nf = x / 2 * ((exp ((2 * x - y) * t) - 1) / (2 * x - y) - (1 - exp ((-(2 * x + y)) * t)) / (2 * x + y))) :
    deriv (fun t ↦ x / 2 * ((exp ((2 * x - y) * t) - 1) / (2 * x - y) + (1 - exp ((-(2 * x + y)) * t)) / (2 * x + y))) t = (-y) * Mf + x * (2 * Nf + 1) := by
  subst eNf eMf
  have hder : HasDerivAt (fun t ↦ x / 2 * ((exp ((2 * x - y) * t) - 1) / (2 * x - y) + (1 - exp ((-(2 * x + y)) * t)) / (2 * x + y))) _ t :=
    (((((hasDerivAt_id' _).const_mul (2 * x - y)).exp.sub_const 1).div_const (2 * x - y)).fun_add ((((hasDerivAt_id' _).const_mul (-(2 * x + y))).exp.const_sub 1).div_const (2 * x + y))).const_mul (x / 2)
  rw [hder.deriv]
  grind

end PhotonNumberAndPairAmplitudeOf
